import Mathlib

/-!
# Measurement intervals for a drifting soft sensor: cost per wafer and the effect of measurement noise

A soft sensor predicts the overlay of successive wafers. Its offset performs a random walk with independent zero-mean steps of variance Qs per wafer. Every Ns-th wafer is measured (Ns is treated as real), at cost cs; each wafer incurs a loss ks times its squared prediction error. Exact, immediate measurements reset the error, giving the mean cost per wafer C(Ns) = cs/Ns + ks·Qs·(Ns − 1)/2, minimal at N₀ = √(2·cs/(ks·Qs)).

For noisy measurements, Rs is the variance of the independent zero-mean measurement error, Ps the prediction variance before a measurement, and Ss the variance just after one. The gain Gs is the fraction of the difference between measured and estimated offset by which the estimate is moved. The dimensionless interval is ns = Ns/N₀, the dimensionless noise variance rs = Rs/(Qs·N₀). The parameters are positive.
-/

open Real

namespace MeasurementIntervalsForADriftingSoft

/-- The derivative of the mean cost per wafer with respect to the interval Ns is −cs/Ns² + ks·Qs/2. -/
theorem mean_cost_deriv_interval (cs ks Qs Ns : ℝ) (hcs : 0 < cs) (hks : 0 < ks) (hQs : 0 < Qs) (hNs : 0 < Ns) :
    deriv (fun Ns ↦ cs / Ns + ks * Qs * (Ns - 1) / 2) Ns = (-cs) / Ns ^ 2 + ks * Qs / 2 := by
  have hder : HasDerivAt (fun Ns ↦ cs / Ns + ks * Qs * (Ns - 1) / 2) _ Ns :=
    ((hasDerivAt_const _ cs).fun_div (hasDerivAt_id' _) (by positivity)).fun_add ((((hasDerivAt_id' _).sub_const 1).const_mul (ks * Qs)).div_const 2)
  rw [hder.deriv]
  ring

/-- Lengthening the interval by one wafer changes the mean cost per wafer by (ks·Qs/2)·[1 − N₀²/(Ns·(Ns + 1))], where N₀² = 2·cs/(ks·Qs). -/
theorem mean_cost_change_on_lengthening_interval (cs ks Qs Ns : ℝ) (hcs : 0 < cs) (hks : 0 < ks) (hQs : 0 < Qs) (hNs : 0 < Ns) :
    cs / (Ns + 1) + ks * Qs * Ns / 2 - (cs / Ns + ks * Qs * (Ns - 1) / 2) = ks * Qs / 2 * (1 - 2 * cs / (ks * Qs) / (Ns * (Ns + 1))) := by
  field_simp
  ring

/-- The change C(Ns + 1) − C(Ns) equals the difference between the expected loss ks·Ns·Qs on the next wafer, if left unmeasured, and the mean cost C(Ns), divided by Ns + 1. -/
theorem mean_cost_change_via_next_wafer_loss (cs ks Qs Ns : ℝ) (hcs : 0 < cs) (hks : 0 < ks) (hQs : 0 < Qs) (hNs : 0 < Ns) :
    cs / (Ns + 1) + ks * Qs * Ns / 2 - (cs / Ns + ks * Qs * (Ns - 1) / 2) = (ks * Ns * Qs - (cs / Ns + ks * Qs * (Ns - 1) / 2)) / (Ns + 1) := by
  field_simp
  ring

/-- The variance after a noisy measurement, (1 − Gs)²·Ps + Gs²·Rs, has zero derivative with respect to the gain at Gs = Ps/(Ps + Rs). -/
theorem updated_variance_stationary_in_gain (Rs Ps : ℝ) (hRs : 0 < Rs) (hPs : 0 < Ps) :
    deriv (fun Gs ↦ (1 - Gs) ^ 2 * Ps + Gs ^ 2 * Rs) (Ps / (Ps + Rs)) = 0 := by
  have hder : HasDerivAt (fun Gs ↦ (1 - Gs) ^ 2 * Ps + Gs ^ 2 * Rs) _ (Ps / (Ps + Rs)) :=
    ((((hasDerivAt_id' _).const_sub 1).fun_pow 2).mul_const Ps).fun_add (((hasDerivAt_id' _).fun_pow 2).mul_const Rs)
  rw [hder.deriv]
  field_simp
  ring

/-- With the gain Ps/(Ps + Rs), the variance after a noisy measurement equals Ps·Rs/(Ps + Rs). -/
theorem updated_variance_at_stationary_gain (Rs Ps : ℝ) (hRs : 0 < Rs) (hPs : 0 < Ps) :
    (1 - Ps / (Ps + Rs)) ^ 2 * Ps + (Ps / (Ps + Rs)) ^ 2 * Rs = Ps * Rs / (Ps + Rs) := by
  field_simp
  ring

/-- The map Ss ↦ (Ss + Ns·Qs)·Rs/(Ss + Ns·Qs + Rs), which carries the variance from just after one noisy measurement to just after the next, has slope Rs²/(Ss + Ns·Qs + Rs)². -/
theorem variance_cycle_map_slope (Qs Ns Rs Ss : ℝ) (hQs : 0 < Qs) (hNs : 0 < Ns) (hRs : 0 < Rs) (hSs : 0 < Ss) :
    deriv (fun Ss ↦ (Ss + Ns * Qs) * Rs / (Ss + Ns * Qs + Rs)) Ss = Rs ^ 2 / (Ss + Ns * Qs + Rs) ^ 2 := by
  have hder : HasDerivAt (fun Ss ↦ (Ss + Ns * Qs) * Rs / (Ss + Ns * Qs + Rs)) _ Ss :=
    (((hasDerivAt_id' _).add_const (Ns * Qs)).mul_const Rs).fun_div (((hasDerivAt_id' _).add_const (Ns * Qs)).add_const Rs) (by positivity)
  rw [hder.deriv]
  ring

/-- Adding to C(Ns) the loss ks·S, where S = (√(Ns²·Qs² + 4·Ns·Qs·Rs) − Ns·Qs)/2 is the steady-state variance after a noisy measurement, gives cs/Ns + ks·(√(Ns²·Qs² + 4·Ns·Qs·Rs) − Qs)/2. -/
theorem mean_cost_with_noise_closed_form (cs ks Qs Ns Rs : ℝ) (hcs : 0 < cs) (hks : 0 < ks) (hQs : 0 < Qs) (hNs : 0 < Ns)
    (hRs : 0 < Rs) :
    cs / Ns + ks * Qs * (Ns - 1) / 2 + ks * (√(Ns ^ 2 * Qs ^ 2 + 4 * Ns * Qs * Rs) - Ns * Qs) / 2 = cs / Ns + ks * (√(Ns ^ 2 * Qs ^ 2 + 4 * Ns * Qs * Rs) - Qs) / 2 := by
  ring

/-- The ratio (ns² + 4·ns·rs)/(ns + 2·rs)², which the condition for the optimal interval with noise equates to ns⁴, can be written as 1 − 4·rs²/(ns + 2·rs)². -/
theorem noisy_optimum_ratio_eq_one_sub_correction (rs ns : ℝ) (hrs : 0 < rs) (hns : 0 < ns) :
    (ns ^ 2 + 4 * ns * rs) / (ns + 2 * rs) ^ 2 = 1 - 4 * rs ^ 2 / (ns + 2 * rs) ^ 2 := by
  field_simp
  ring

/-- The expression ns³·(ns + 2·rs)²/(ns + 4·rs), which the condition for the optimal interval with noise equates to one, has logarithmic derivative 3/ns + 2/(ns + 2·rs) − 1/(ns + 4·rs) with respect to ns. -/
theorem noisy_optimum_condition_log_deriv (rs ns : ℝ) (hrs : 0 < rs) (hns : 0 < ns) :
    deriv (fun ns ↦ log (ns ^ 3 * (ns + 2 * rs) ^ 2 / (ns + 4 * rs))) ns = 3 / ns + 2 / (ns + 2 * rs) - 1 / (ns + 4 * rs) := by
  have hder : HasDerivAt (fun ns ↦ log (ns ^ 3 * (ns + 2 * rs) ^ 2 / (ns + 4 * rs))) _ ns :=
    ((((hasDerivAt_id' _).fun_pow 3).fun_mul (((hasDerivAt_id' _).add_const (2 * rs)).fun_pow 2)).fun_div ((hasDerivAt_id' _).add_const (4 * rs)) (by positivity)).log (by positivity)
  rw [hder.deriv]
  field_simp
  ring

end MeasurementIntervalsForADriftingSoft
